import Mathlib

/-!
# Steady-state free precession: optimum flip angle and offset dependence

A single resonance line obeys the Bloch equations with relaxation times T₂ ≤ T₁ and equilibrium magnetization M₀ along z. Instantaneous pulses of flip angle al, alternately along +x and −x, repeat at intervals T_R. A constant frequency offset causes precession through θ per interval (θ = 0 on resonance).

Write e1 = exp(−T_R/T₁), e2 = exp(−T_R/T₂), qa = q = tan(al/2), qsq = q², ksq = k² = (1+e1)(1−e2²)/(1−e1) with k > 0, kq = k·q, and u = √(1+2·e2·cos θ+e2²); u1 and u2 are the values of u at two offsets.

The steady state just after a pulse, with the alternating transverse sign removed, is taken as given: with D = u²+k²q², it has components y = 2M₀q(1+e2·cos θ)/D and z = M₀(u²−q²(1−e2²))/D, and transverse amplitude M⁺ = 2M₀qu/D. The optimum flip angle, maximizing M⁺, has q = u/k.
-/

open Real

namespace SteadyStateFreePrecessionOptimumFlip

/-- For qsq = (1+e2)²/ksq, the optimum on resonance, the cosine of the flip angle, written as (1−qsq)/(1+qsq), equals (e1−e2)/(1−e1·e2), provided the denominators are nonzero. -/
theorem cos_optimum_flip_angle_on_resonance (e1 e2 ksq qsq : ℝ) (he1 : 0 < e1) (he2 : 0 < e2) (hne : 1 - e1 ≠ 0) (hne1 : ksq ≠ 0)
    (hne2 : 1 + qsq ≠ 0) (hne3 : 1 - e1 * e2 ≠ 0)
    (eksq : ksq = (1 + e1) * (1 - e2 ^ 2) / (1 - e1)) (eqsq : qsq = (1 + e2) ^ 2 / ksq) :
    (1 - qsq) / (1 + qsq) = (e1 - e2) / (1 - e1 * e2) := by
  subst eqsq eksq
  grind

/-- On resonance and with e2 set to 1, the ratio y/z of the steady-state components just after a pulse equals tan(al/2), provided the denominators are nonzero. -/
theorem tilt_ratio_eq_tan_half_flip_angle_without_transverse_decay (e1 al qa : ℝ) (he1 : 0 < e1) (hal : 0 < al)
    (hne : (1 + 2 * 1 * cos 0 + 1 ^ 2 - (tan (al / 2)) ^ 2 * (1 - 1 ^ 2)) / (1 + 2 * 1 * cos 0 + 1 ^ 2 + (1 + e1) * (1 - 1 ^ 2) / (1 - e1) * (tan (al / 2)) ^ 2) ≠ 0)
    (hne1 : 1 + 2 * 1 * cos 0 + 1 ^ 2 + (1 + e1) * (1 - 1 ^ 2) / (1 - e1) * (tan (al / 2)) ^ 2 ≠ 0)
    (hne2 : 1 - e1 ≠ 0) (eqa : qa = tan (al / 2)) :
    2 * tan (al / 2) * (1 + 1 * cos 0) / (1 + 2 * 1 * cos 0 + 1 ^ 2 + (1 + e1) * (1 - 1 ^ 2) / (1 - e1) * (tan (al / 2)) ^ 2) / ((1 + 2 * 1 * cos 0 + 1 ^ 2 - (tan (al / 2)) ^ 2 * (1 - 1 ^ 2)) / (1 + 2 * 1 * cos 0 + 1 ^ 2 + (1 + e1) * (1 - 1 ^ 2) / (1 - e1) * (tan (al / 2)) ^ 2)) = qa := by
  subst eqa
  simp
  ring

/-- At a fixed flip angle, the scaled amplitude M⁺/(2M₀q) = u/(u²+kq²) at u2 minus its value at u1 equals (u2−u1)(kq²−u1·u2) divided by (u1²+kq²)(u2²+kq²), where kq² is the square of kq. -/
theorem amplitude_difference_between_offsets_factorizes (u1 u2 kq : ℝ) (hu1 : 0 < u1) (hu2 : 0 < u2) (hkq : 0 < kq) :
    u2 / (u2 ^ 2 + kq ^ 2) - u1 / (u1 ^ 2 + kq ^ 2) = (u2 - u1) * (kq ^ 2 - u1 * u2) / ((u1 ^ 2 + kq ^ 2) * (u2 ^ 2 + kq ^ 2)) := by
  field_simp
  ring

/-- For e1·e2 ≠ 1, the longitudinal decay factor e1 minus (e1−e2)/(1−e1·e2), the cosine of the optimum flip angle on resonance, equals e2(1−e1²)/(1−e1·e2). -/
theorem e1_minus_cos_optimum_flip_angle (e1 e2 : ℝ) (he1 : 0 < e1) (he2 : 0 < e2) (hne : 1 - e1 * e2 ≠ 0) :
    e1 - (e1 - e2) / (1 - e1 * e2) = e2 * (1 - e1 ^ 2) / (1 - e1 * e2) := by
  field_simp
  ring

end SteadyStateFreePrecessionOptimumFlip
